import Mathlib

/-!
# Spreading of a charge packet under its own repulsion: the parabolic profile

A packet of N like-charged carriers per unit width spreads in a thin layer between earthed planes. With constant mobility, potential proportional to local density and no diffusion, the density obeys ∂n/∂t = γ ∂(n ∂n/∂s)/∂s, where s is position, t time and γ = mobility × charge magnitude / capacitance per area.

For a self-similar packet n = (N/L)f(x), with L = (γNt)^(1/3), x = s/L is the scaled position, a the scaled half-width and fsim the value f(x).

A carrier's rank is the number of carriers per unit width to its left. At equal rank, u is the actual packet's density and p that of a parabolic comparison packet.

For a centred parabolic packet, xi is position divided by half-width. For a centred triangular packet, Xtri is position divided by half-base. sq abbreviates √(1 + xi/2).
-/

open Real

namespace SpreadingOfAChargePacketUnder

/-- The parabolic profile f(x) = (a² − x²)/6 satisfies f·f′ = −x·f/3, the once-integrated equation for a self-similar packet. -/
theorem parabola_satisfies_similarity_equation (x a fsim : ℝ) (ha : 0 < a) (efsim : fsim = (a ^ 2 - x ^ 2) / 6) :
    fsim * deriv (fun x ↦ (a ^ 2 - x ^ 2) / 6) x = (-x) * fsim / 3 := by
  subst efsim
  have hder : HasDerivAt (fun x ↦ (a ^ 2 - x ^ 2) / 6) _ x :=
    (((hasDerivAt_id' _).fun_pow 2).const_sub (a ^ 2)).div_const 6
  rw [hder.deriv]
  ring

/-- For positive densities u and p, the product (1/u − 1/p)(u² − p²) equals −(u − p)²(u + p)/(u·p). -/
theorem inverse_density_difference_times_squared_density_difference (u p : ℝ) (hu : 0 < u) (hp : 0 < p) :
    (1 / u - 1 / p) * (u ^ 2 - p ^ 2) = (-(u - p) ^ 2) * (u + p) / (u * p) := by
  field_simp
  ring

/-- For xi > 0, the position Xtri = 1 − (1 − xi)√(1 + xi/2) satisfies 1 − (1 − Xtri)²/2 = (2 + 3xi − xi³)/4. For xi ≤ 1, the two sides are the fractions of carriers to the left of Xtri in the triangular packet and to the left of xi in the parabolic packet. -/
theorem triangle_position_matches_parabola_rank (xi sq Xtri : ℝ) (hxi : 0 < xi) (esq : sq = √(1 + xi / 2))
    (eXtri : Xtri = 1 - (1 - xi) * sq) :
    1 - (1 - Xtri) ^ 2 / 2 = (2 + 3 * xi - xi ^ 3) / 4 := by
  subst eXtri esq
  grind

end SpreadingOfAChargePacketUnder
